import Mathlib

/-!
# Gas blister under a thinned wafer: volume, deflection and arrest radius

Ideal gas, trapped in a circular debond of radius a between a wafer and a rigid carrier, lifts the wafer into a blister. The wafer is a clamped Kirchhoff plate with flexural rigidity Dd and small deflection, in vacuum unless stated otherwise. The gas has pressure p, and Th = nRT is its pressure times volume. At blister volume Vv the bending energy is (192/π)·Dd·Vv²/(2a⁶); Veq is the equilibrium volume. The deflection at distance r from the centre is wa. When the front advances from a to radius b, sa = b² − a² is the newly debonded area divided by π.

The front arrests when the energy release rate falls to the debond energy. With an outer pressure, ee is that pressure divided by the gas pressure at arrest in vacuum, and ysol is the squared ratio of the arrest radius to its vacuum value.
-/

open Real

namespace GasBlisterUnderAThinnedWafer

/-- At the volume Veq = a³·√(Th/((192/π)·Dd)), the derivative of the bending energy with respect to volume, at fixed radius, equals the ideal-gas pressure Th/Veq. -/
theorem bending_energy_derivative_eq_gas_pressure (a Dd Th Veq : ℝ) (ha : 0 < a) (hDd : 0 < Dd) (hTh : 0 < Th)
    (eVeq : Veq = a ^ 3 * √(Th / (192 / π * Dd))) :
    deriv (fun Vv ↦ 192 / π * Dd * Vv ^ 2 / (2 * a ^ 6)) Veq = Th / Veq := by
  subst eVeq
  have hder : HasDerivAt (fun Vv ↦ 192 / π * Dd * Vv ^ 2 / (2 * a ^ 6)) _ (a ^ 3 * √(Th / (192 / π * Dd))) :=
    (((hasDerivAt_id' _).fun_pow 2).const_mul (192 / π * Dd)).div_const (2 * a ^ 6)
  rw [hder.deriv]
  grind

/-- The deflection p·r⁴/(64·Dd) + c₁·r²/4 + c₃, with the clamped-edge constants c₁ = −p·a²/(8·Dd) and c₃ = p·a⁴/(64·Dd), equals wa = p·(a² − r²)²/(64·Dd). -/
theorem clamped_plate_deflection_factored_form (r a p Dd wa : ℝ) (hr : 0 < r) (ha : 0 < a) (hp : 0 < p) (hDd : 0 < Dd)
    (ewa : wa = p * (a ^ 2 - r ^ 2) ^ 2 / (64 * Dd)) :
    p * r ^ 4 / (64 * Dd) - p * a ^ 2 / (8 * Dd) * r ^ 2 / 4 + p * a ^ 4 / (64 * Dd) = wa := by
  subst ewa
  ring

/-- The deflection p·(b² − r²)²/(64·Dd) of a blister of radius b has the radial slope −p·a·sa/(16·Dd) at r = a. -/
theorem slope_of_advanced_blister_at_old_front (a b p Dd sa : ℝ) (ha : 0 < a) (hb : 0 < b) (hp : 0 < p) (hDd : 0 < Dd)
    (esa : sa = b ^ 2 - a ^ 2) :
    deriv (fun r ↦ p * (b ^ 2 - r ^ 2) ^ 2 / (64 * Dd)) a = (-p) * a * sa / (16 * Dd) := by
  subst esa
  have hder : HasDerivAt (fun r ↦ p * (b ^ 2 - r ^ 2) ^ 2 / (64 * Dd)) _ a :=
    (((((hasDerivAt_id' _).fun_pow 2).const_sub (b ^ 2)).fun_pow 2).const_mul p).div_const (64 * Dd)
  rw [hder.deriv]
  ring

/-- For a positive pressure ratio ee, the value ysol = 2/(1 + √(1 + 4·ee)) satisfies ysol·(1 + ee·ysol) = 1, the arrest condition under an outer pressure. -/
theorem squared_radius_ratio_solves_arrest_condition_with_outer_pressure (ee ysol : ℝ) (hee : 0 < ee) (eysol : ysol = 2 / (1 + √(1 + 4 * ee))) :
    ysol * (1 + ee * ysol) = 1 := by
  subst eysol
  grind

end GasBlisterUnderAThinnedWafer
